import Mathlib

/-!
# Shadowing under a resist overhang in lift-off deposition

Metal atoms travel in straight lines from a flat disk source of radius rs down through a long slot in a thin, opaque resist overhang. The disk is parallel to the substrate and centred on the source axis. The overhang lies at height hs above the substrate, and the source at height Hs above the overhang. An atom leaves the source at lateral position xs, crosses the plane of the overhang at xo, and at depth zt below that plane has the lateral position xo + (xo − xs)·zt/Hs. Xs is the lateral distance from the source axis to the lip, the slot edge farther from the axis. The undercut u is the horizontal distance from the lip to the vertical resist sidewall beneath the overhang. In a sufficiently wide slot, the sidewall is initially coated from the substrate up to the height hs − u·Hs/(Xs + rs), if this is positive.
-/

open Real

namespace ShadowingUnderAResistOverhangIn

/-- The derivative of an atom's lateral position at depth zt with respect to its crossing position xo in the plane of the overhang is 1 + zt/Hs. -/
theorem deriv_lateral_position_wrt_crossing_point (xs xo zt Hs : ℝ) (hzt : 0 < zt) (hHs : 0 < Hs) :
    deriv (fun xo ↦ xo + (xo - xs) * zt / Hs) xo = 1 + zt / Hs := by
  have hder : HasDerivAt (fun xo ↦ xo + (xo - xs) * zt / Hs) _ xo :=
    (hasDerivAt_id' _).fun_add ((((hasDerivAt_id' _).sub_const xs).mul_const zt).div_const Hs)
  rw [hder.deriv]
  ring

/-- The derivative of an atom's lateral position at depth zt with respect to its starting position xs on the source is −zt/Hs. -/
theorem deriv_lateral_position_wrt_source_point (xs xo zt Hs : ℝ) (hzt : 0 < zt) (hHs : 0 < Hs) :
    deriv (fun xs ↦ xo + (xo - xs) * zt / Hs) xs = (-zt) / Hs := by
  have hder : HasDerivAt (fun xs ↦ xo + (xo - xs) * zt / Hs) _ xs :=
    ((((hasDerivAt_id' _).const_sub xo).mul_const zt).div_const Hs).const_add xo
  rw [hder.deriv]
  ring

/-- For the undercut u = hs·Xs/Hs, which is the estimate for a point source, the expression for the coated height of the sidewall equals hs·rs/(Xs + rs). -/
theorem coated_height_for_point_source_undercut (Hs hs Xs rs : ℝ) (hHs : 0 < Hs) (hhs : 0 < hs) (hXs : 0 < Xs) (hrs : 0 < rs) :
    hs - hs * Xs / Hs * Hs / (Xs + rs) = hs * rs / (Xs + rs) := by
  field_simp
  ring

end ShadowingUnderAResistOverhangIn
